import Mathlib

/-!
# Short-circuit power of an unloaded CMOS inverter

A CMOS inverter without load or output capacitance has two square-law transistors with the same gain factor b (saturation current b/2 times the overdrive squared) and the same threshold magnitude w. The supply voltage is v and the input voltage is x. The overdrive, the gate-source voltage in magnitude minus w, is x − w for the n-channel and v − x − w for the p-channel transistor.

In each period per, the input rises and falls linearly once between 0 and v, and each edge lasts ts from rail to rail. For v > 2w, the mean short-circuit power is taken to be P = b(v − 2w)³·ts/(12·per). The supply is varied with b, w, ts and per fixed. The cube root of P is then s(v − 2w), with s the cube root of b·ts/(12·per); v1 and v2 are two supply voltages.
-/

open Real

namespace ShortCircuitPowerOfAnUnloaded

/-- The overdrives of the n-channel and p-channel transistors add up to v − 2w, whatever the input voltage x. -/
theorem sum_of_overdrives_eq_supply_sub_two_thresholds (v w x : ℝ) (hv : 0 < v) (hw : 0 < w) (hx : 0 < x) :
    x - w + (v - x - w) = v - 2 * w := by
  ring

/-- The logarithmic slope of the short-circuit power with respect to the supply voltage, v · d(ln P)/dv, equals 3v/(v − 2w). -/
theorem logarithmic_slope_of_power_with_supply (v w b ts per : ℝ) (hv : 0 < v) (hw : 0 < w) (hb : 0 < b) (hts : 0 < ts) (hper : 0 < per)
    (hne : v - 2 * w ≠ 0) :
    v * deriv (fun v ↦ log (b * (v - 2 * w) ^ 3 * ts / (12 * per))) v = 3 * v / (v - 2 * w) := by
  have hder : HasDerivAt (fun v ↦ log (b * (v - 2 * w) ^ 3 * ts / (12 * per))) _ v :=
    ((((((hasDerivAt_id' _).sub_const (2 * w)).fun_pow 3).const_mul b).mul_const ts).div_const (12 * per)).log (by positivity)
  rw [hder.deriv]
  field_simp
  ring

/-- If c1 = s(v1 − 2w) and c2 = s(v2 − 2w) are the cube roots of the power at two supply voltages and they differ, then (c2·v1 − c1·v2)/(c2 − c1) equals twice the threshold magnitude. -/
theorem two_thresholds_from_cube_roots_of_power (w s v1 v2 : ℝ) (hw : 0 < w) (hs : 0 < s) (hv1 : 0 < v1) (hv2 : 0 < v2)
    (hne : s * (v2 - 2 * w) - s * (v1 - 2 * w) ≠ 0) :
    (s * (v2 - 2 * w) * v1 - s * (v1 - 2 * w) * v2) / (s * (v2 - 2 * w) - s * (v1 - 2 * w)) = 2 * w := by
  grind

end ShortCircuitPowerOfAnUnloaded
